import Mathlib

/-!
# Electron quasi-Fermi gradient and base diffusion in an n–p junction diode

Electrons cross the depletion layer of an n–p junction and diffuse through a neutral p-type base to an ohmic contact. Boltzmann statistics hold.

In the first theorem, x is the distance from the base edge into the uniformly doped, depleted p side of the layer, and L is the Debye length. The electrostatic potential, measured from the base and divided by kT/q, is th. The electron quasi-Fermi level minus the constant hole level of the base is kT log u. The sample profile u = 1 + y x² has a positive coefficient y, and dens is the electron density divided by its equilibrium value in the base.

In the second theorem, x is the distance from the layer into the base, w is the base width and L is the electron diffusion length. Electrons recombine in the base with a constant lifetime, and their excess density vanishes at the contact. The ratio of sinh terms is this excess density divided by its value at x = 0.
-/

open Real

namespace ElectronQuasiFermiGradientAndBase

/-- For the profile u = 1 + y x², the scaled electron density times the gradient of log u equals the Boltzmann factor exp th times the gradient of u. -/
theorem density_mul_quasi_fermi_gradient_of_quadratic_profile (x L y th u dens : ℝ) (hx : 0 < x) (hL : 0 < L) (hy : 0 < y)
    (eth : th = x ^ 2 / (2 * L ^ 2)) (eu : u = 1 + y * x ^ 2) (edens : dens = exp th * u) :
    dens * deriv (fun x ↦ log (1 + y * x ^ 2)) x = exp th * deriv (fun x ↦ 1 + y * x ^ 2) x := by
  subst edens eu eth
  have hder1 : HasDerivAt (fun x ↦ log (1 + y * x ^ 2)) _ x :=
    ((((hasDerivAt_id' _).fun_pow 2).const_mul y).const_add 1).log (by positivity)
  have hder2 : HasDerivAt (fun x ↦ 1 + y * x ^ 2) _ x :=
    (((hasDerivAt_id' _).fun_pow 2).const_mul y).const_add 1
  rw [hder1.deriv, hder2.deriv]
  field_simp

/-- At the base edge of the depletion layer, the relative excess electron density falls with distance into the base at the rate 1 / (L tanh(w / L)). -/
theorem neg_deriv_relative_excess_density_at_base_edge (L w : ℝ) (hL : 0 < L) (hw : 0 < w) :
    -deriv (fun x ↦ sinh ((w - x) / L) / sinh (w / L)) 0 = 1 / (L * tanh (w / L)) := by
  have hder : HasDerivAt (fun x ↦ sinh ((w - x) / L) / sinh (w / L)) _ 0 :=
    (((hasDerivAt_id' _).const_sub w).div_const L).sinh.div_const (sinh (w / L))
  rw [hder.deriv]
  simp only [Real.sinh_eq, Real.cosh_eq, Real.tanh_eq_sinh_div_cosh]
  field_simp
  ring

end ElectronQuasiFermiGradientAndBase
